import Mathlib

/-!
# Laplace limit theorems and velocity correlation in a model melt with exponential memory

The Laplace variable s is real and positive here. For a transform F(s), a is the limit of sF at infinity and b the residue at the origin. To derive the initial- and final-value theorems, one subtracts b/s and (a−b)/(s+lam), with lam a positive decay rate.

In a classical model melt, the velocity correlation C(t) at time t, with C(0)=C₀ and C′(0)=0, obeys a memory equation with kernel K=W²·exp(−t/ta), where W is a frequency and ta the memory time. The transforms are K̃=W²/(s+1/ta) and C̃=C₀/(s+K̃). The running diffusion coefficient D(t) is the integral of C from 0 to t, with limit D∞=C₀/(W²·ta). For W·ta>1/2, C oscillates with damping rate k=1/(2·ta) and angular frequency w=√(W²−k²), so that W²·ta=(w²+k²)/(2k).
-/

open Real

namespace LaplaceLimitTheoremsAndVelocityCorrelation

/-- For positive s, lam, a and b, the terms −b/s − (a−b)/(s+lam) added to the transform equal −a/s plus the remainder (a−b)·lam/(s(s+lam)). -/
theorem subtracted_pole_terms_rearranged (s lam a b : ℝ) (hs : 0 < s) (hlam : 0 < lam) (ha : 0 < a) (hb : 0 < b) :
    (-b) / s - (a - b) / (s + lam) = (-a) / s + (a - b) * lam / (s * (s + lam)) := by
  field_simp
  ring

/-- For the exponential memory kernel, the normalized correlation transform C̃/C₀ = 1/(s+K̃) equals (s+1/ta)/(s²+s/ta+W²). -/
theorem correlation_transform_rational_form (s W ta : ℝ) (hs : 0 < s) (hW : 0 < W) (hta : 0 < ta) :
    1 / (s + W ^ 2 / (s + 1 / ta)) = (s + 1 / ta) / (s ^ 2 + s / ta + W ^ 2) := by
  field_simp

/-- For the exponential memory kernel, the expression s²C̃/C₀ − s, which is the transform of C″/C₀, equals −W²s/(s²+s/ta+W²). -/
theorem correlation_curvature_transform_simplified (s W ta : ℝ) (hs : 0 < s) (hW : 0 < W) (hta : 0 < ta) :
    s ^ 2 * (s + 1 / ta) / (s ^ 2 + s / ta + W ^ 2) - s = (-W ^ 2) * s / (s ^ 2 + s / ta + W ^ 2) := by
  field_simp
  ring

/-- In the oscillating regime and for t > 0, the time derivative of the closed form of D(t)/C₀ equals the normalized velocity correlation exp(−kt)·(cos(wt) + (k/w)·sin(wt)). -/
theorem running_diffusion_derivative_eq_correlation (t w k : ℝ) (ht : 0 < t) (hw : 0 < w) (hk : 0 < k) :
    deriv (fun t ↦ 2 * k / (w ^ 2 + k ^ 2) * (1 - exp ((-k) * t) * (cos (w * t) + (k - (w ^ 2 + k ^ 2) / (2 * k)) / w * sin (w * t)))) t = exp ((-k) * t) * (cos (w * t) + k / w * sin (w * t)) := by
  have hder : HasDerivAt (fun t ↦ 2 * k / (w ^ 2 + k ^ 2) * (1 - exp ((-k) * t) * (cos (w * t) + (k - (w ^ 2 + k ^ 2) / (2 * k)) / w * sin (w * t)))) _ t :=
    ((((hasDerivAt_id' _).const_mul (-k)).exp.fun_mul (((hasDerivAt_id' _).const_mul w).cos.fun_add (((hasDerivAt_id' _).const_mul w).sin.const_mul ((k - (w ^ 2 + k ^ 2) / (2 * k)) / w)))).const_sub 1).const_mul (2 * k / (w ^ 2 + k ^ 2))
  rw [hder.deriv]
  field_simp
  ring

/-- In the oscillating factor cos(wt) + ((k−W²·ta)/w)·sin(wt) of 1 − D(t)/D∞, the squares of the cosine and sine coefficients sum to the square of (w²+k²)/(2kw), that is, of W²·ta/w. -/
theorem diffusion_oscillation_amplitude_squared (w k : ℝ) (hw : 0 < w) (hk : 0 < k) :
    1 + ((k - (w ^ 2 + k ^ 2) / (2 * k)) / w) ^ 2 = ((w ^ 2 + k ^ 2) / (2 * k * w)) ^ 2 := by
  field_simp
  ring

end LaplaceLimitTheoremsAndVelocityCorrelation
